import Mathlib

/-!
# Zinc uptake from diethylzinc in a polymer domain: dependence on exposure time and surface concentration

Diethylzinc diffuses into a semi-infinite, uniform polar domain of a block copolymer and reacts with hydroxyl sites. Each reaction consumes one site and binds one zinc atom, at a rate proportional to the precursor concentration and the free-site density. The concentration profile is assumed quasi-steady, with a constant surface value, and vanishes deep inside. In this model the bound zinc per area, M, obeys

M² = 2·d·p·[c·s − (1 − exp(−q·c·s))/q],

which the theorems take as their starting point. Here q is the rate constant, d the diffusivity of diethylzinc, p the initial density of free sites, c the diethylzinc concentration at the surface and s the exposure time; all are positive. Msq stands for M², the square of the uptake.
-/

open Real

namespace ZincUptakeFromDiethylzincInA

/-- Halving the surface concentration c and doubling the exposure time s leaves the squared zinc uptake Msq unchanged. -/
theorem squared_uptake_unchanged_by_half_concentration_and_double_time (q d p c s Msq : ℝ) (hq : 0 < q) (hd : 0 < d) (hp : 0 < p) (hc : 0 < c) (hs : 0 < s)
    (eMsq : Msq = 2 * d * p * (c * s - (1 - exp ((-q) * c * s)) / q)) :
    2 * d * p * (c / 2 * (2 * s) - (1 - exp ((-q) * (c / 2) * (2 * s))) / q) = Msq := by
  subst eMsq
  ring

/-- The derivative of the squared zinc uptake with respect to the exposure time s equals 2·d·p·c·(1 − exp(−q·c·s)). -/
theorem time_derivative_of_squared_uptake (q d p c s : ℝ) (hq : 0 < q) (hd : 0 < d) (hp : 0 < p) (hc : 0 < c) (hs : 0 < s) :
    deriv (fun s ↦ 2 * d * p * (c * s - (1 - exp ((-q) * c * s)) / q)) s = 2 * d * p * c * (1 - exp ((-q) * c * s)) := by
  have hder : HasDerivAt (fun s ↦ 2 * d * p * (c * s - (1 - exp ((-q) * c * s)) / q)) _ s :=
    (((hasDerivAt_id' _).const_mul c).fun_sub ((((hasDerivAt_id' _).const_mul ((-q) * c)).exp.const_sub 1).div_const q)).const_mul (2 * d * p)
  rw [hder.deriv]
  field_simp

end ZincUptakeFromDiethylzincInA
